import Mathlib

/-!
# Interface-state density and the electron barrier on n-type germanium

A metal faces n-type germanium across a thin, charge-free gap of thickness dS and absolute permittivity eS. The planar contact is in equilibrium at zero bias. Interface states of uniform density DS, per unit area and energy, lie at the germanium surface and are filled up to the Fermi level. Space charge inside the germanium is neglected.

All barriers are energies, and qS is the elementary charge. The electron barrier is phiS = (eS·aS + qS²·dS·DS·bS)/(eS + qS²·dS·DS). Here aS is the barrier without interface states, the metal work function minus the electron affinity, and bS is the barrier approached as DS grows without bound. The highest accepted barrier is tS, with aS < tS < bS, and DmS is the largest interface-state density that meets it.
-/

open Real

namespace InterfaceStateDensityAndTheElectron

/-- With the barrier phiS, the charge on the metal and the charge in the interface states add up to zero. -/
theorem barrier_satisfies_charge_balance (aS bS eS dS DS qS phiS : ℝ) (haS : 0 < aS) (hbS : 0 < bS) (heS : 0 < eS) (hdS : 0 < dS)
    (hDS : 0 < DS) (hqS : 0 < qS)
    (ephiS : phiS = (eS * aS + qS ^ 2 * dS * DS * bS) / (eS + qS ^ 2 * dS * DS)) :
    eS * (phiS - aS) / (qS * dS) - qS * DS * (bS - phiS) = 0 := by
  subst ephiS
  field_simp
  ring

/-- The derivative of the barrier with respect to the interface-state density DS is qS²·dS·eS·(bS − aS)/(eS + qS²·dS·DS)². -/
theorem deriv_barrier_wrt_interface_state_density (aS bS eS dS DS qS : ℝ) (haS : 0 < aS) (hbS : 0 < bS) (heS : 0 < eS) (hdS : 0 < dS)
    (hDS : 0 < DS) (hqS : 0 < qS) :
    deriv (fun DS ↦ (eS * aS + qS ^ 2 * dS * DS * bS) / (eS + qS ^ 2 * dS * DS)) DS = qS ^ 2 * dS * eS * (bS - aS) / (eS + qS ^ 2 * dS * DS) ^ 2 := by
  have hder : HasDerivAt (fun DS ↦ (eS * aS + qS ^ 2 * dS * DS * bS) / (eS + qS ^ 2 * dS * DS)) _ DS :=
    ((((hasDerivAt_id' _).const_mul (qS ^ 2 * dS)).mul_const bS).const_add (eS * aS)).fun_div (((hasDerivAt_id' _).const_mul (qS ^ 2 * dS)).const_add eS) (by positivity)
  rw [hder.deriv]
  ring

/-- The derivative of the barrier with respect to the unpinned barrier aS is the pinning factor eS/(eS + qS²·dS·DS). -/
theorem deriv_barrier_wrt_unpinned_barrier (aS bS eS dS DS qS : ℝ) (haS : 0 < aS) (hbS : 0 < bS) (heS : 0 < eS) (hdS : 0 < dS)
    (hDS : 0 < DS) (hqS : 0 < qS) :
    deriv (fun aS ↦ (eS * aS + qS ^ 2 * dS * DS * bS) / (eS + qS ^ 2 * dS * DS)) aS = eS / (eS + qS ^ 2 * dS * DS) := by
  have hder : HasDerivAt (fun aS ↦ (eS * aS + qS ^ 2 * dS * DS * bS) / (eS + qS ^ 2 * dS * DS)) _ aS :=
    (((hasDerivAt_id' _).const_mul eS).add_const (qS ^ 2 * dS * DS * bS)).div_const (eS + qS ^ 2 * dS * DS)
  rw [hder.deriv]
  ring

/-- At the interface-state density DmS = eS·(tS − aS)/(qS²·dS·(bS − tS)), the barrier equals the target tS. -/
theorem barrier_at_limiting_density_eq_target (aS bS tS eS dS qS DmS : ℝ) (haS : 0 < aS) (hbS : 0 < bS) (htS : 0 < tS) (heS : 0 < eS)
    (hdS : 0 < dS) (hqS : 0 < qS) (hne : qS ^ 2 * dS * (bS - tS) ≠ 0)
    (hne1 : eS + qS ^ 2 * dS * DmS ≠ 0)
    (eDmS : DmS = eS * (tS - aS) / (qS ^ 2 * dS * (bS - tS))) :
    (eS * aS + qS ^ 2 * dS * DmS * bS) / (eS + qS ^ 2 * dS * DmS) = tS := by
  subst eDmS
  grind

/-- The derivative of the limiting interface-state density with respect to the unpinned barrier aS is −DmS/(tS − aS). -/
theorem deriv_limiting_density_wrt_unpinned_barrier (aS bS tS eS dS qS DmS : ℝ) (haS : 0 < aS) (hbS : 0 < bS) (htS : 0 < tS) (heS : 0 < eS)
    (hdS : 0 < dS) (hqS : 0 < qS) (hne : qS ^ 2 * dS * (bS - tS) ≠ 0) (hne1 : tS - aS ≠ 0)
    (eDmS : DmS = eS * (tS - aS) / (qS ^ 2 * dS * (bS - tS))) :
    deriv (fun aS ↦ eS * (tS - aS) / (qS ^ 2 * dS * (bS - tS))) aS = (-DmS) / (tS - aS) := by
  subst eDmS
  have hder : HasDerivAt (fun aS ↦ eS * (tS - aS) / (qS ^ 2 * dS * (bS - tS))) _ aS :=
    (((hasDerivAt_id' _).const_sub tS).const_mul eS).div_const (qS ^ 2 * dS * (bS - tS))
  rw [hder.deriv]
  field_simp

/-- The derivative of the limiting interface-state density with respect to the fully pinned barrier bS is −DmS/(bS − tS). -/
theorem deriv_limiting_density_wrt_pinned_barrier (aS bS tS eS dS qS DmS : ℝ) (haS : 0 < aS) (hbS : 0 < bS) (htS : 0 < tS) (heS : 0 < eS)
    (hdS : 0 < dS) (hqS : 0 < qS) (hne : qS ^ 2 * dS * (bS - tS) ≠ 0) (hne1 : bS - tS ≠ 0)
    (eDmS : DmS = eS * (tS - aS) / (qS ^ 2 * dS * (bS - tS))) :
    deriv (fun bS ↦ eS * (tS - aS) / (qS ^ 2 * dS * (bS - tS))) bS = (-DmS) / (bS - tS) := by
  subst eDmS
  have hder : HasDerivAt (fun bS ↦ eS * (tS - aS) / (qS ^ 2 * dS * (bS - tS))) _ bS :=
    (hasDerivAt_const _ (eS * (tS - aS))).fun_div (((hasDerivAt_id' _).sub_const tS).const_mul (qS ^ 2 * dS)) hne
  rw [hder.deriv]
  field_simp
  ring

end InterfaceStateDensityAndTheElectron
